import Mathlib

/-!
# Electron occupations and transmission in a short metal line

A metal line of length Len joins two reservoirs at zero temperature, the left one at the higher electrochemical potential. The response is linear in the voltage V. Scattering is elastic, isotropic and incoherent, with relaxation time t0. The reservoirs absorb all arriving electrons and fill the states entering the line according to their own potentials.

At distance x from the left end, up and um are the occupations of right- and left-moving states in excess of the right reservoir's, integrated over energy and divided by eV (e is the elementary charge). Each is taken as the same for all directions in its group. The backscattering length lm is 2·t0·⟨vₓ²⟩/⟨|vₓ|⟩, where vₓ is the velocity component along the line and ⟨ ⟩ averages over the Fermi surface. In one dimension, vₓ is v or −v, with v the Fermi speed.
-/

open Real

namespace ElectronOccupationsAndTransmissionInA

/-- The right-moving occupation (Len + lm − x)/(Len + lm) has the derivative −(up − um)/lm with respect to x. -/
theorem deriv_right_moving_occupation (x Len lm um up : ℝ) (hx : 0 < x) (hLen : 0 < Len) (hlm : 0 < lm)
    (eum : um = (Len - x) / (Len + lm)) (eup : up = (Len + lm - x) / (Len + lm)) :
    deriv (fun x ↦ (Len + lm - x) / (Len + lm)) x = (-(up - um)) / lm := by
  subst eup eum
  have hder : HasDerivAt (fun x ↦ (Len + lm - x) / (Len + lm)) _ x :=
    ((hasDerivAt_id' _).const_sub (Len + lm)).div_const (Len + lm)
  rw [hder.deriv]
  field_simp
  ring

/-- The left-moving occupation (Len − x)/(Len + lm) has the derivative −(up − um)/lm with respect to x. -/
theorem deriv_left_moving_occupation (x Len lm um up : ℝ) (hx : 0 < x) (hLen : 0 < Len) (hlm : 0 < lm)
    (eum : um = (Len - x) / (Len + lm)) (eup : up = (Len + lm - x) / (Len + lm)) :
    deriv (fun x ↦ (Len - x) / (Len + lm)) x = (-(up - um)) / lm := by
  subst eup eum
  have hder : HasDerivAt (fun x ↦ (Len - x) / (Len + lm)) _ x :=
    ((hasDerivAt_id' _).const_sub Len).div_const (Len + lm)
  rw [hder.deriv]
  field_simp
  ring

/-- At the left end, x = 0, the right-moving occupation is 1. -/
theorem right_moving_occupation_at_left_end (Len lm : ℝ) (hLen : 0 < Len) (hlm : 0 < lm) :
    (Len + lm - 0) / (Len + lm) = 1 := by
  field_simp
  ring

/-- At the right end, x = Len, the left-moving occupation is 0. -/
theorem left_moving_occupation_at_right_end (Len lm : ℝ) (hLen : 0 < Len) (hlm : 0 < lm) :
    (Len - Len) / (Len + lm) = 0 := by
  ring

/-- The difference between the right-moving and left-moving occupations is lm/(Len + lm), the mode-averaged transmission. -/
theorem transmission_eq_occupation_difference (x Len lm um up : ℝ) (hx : 0 < x) (hLen : 0 < Len) (hlm : 0 < lm)
    (eum : um = (Len - x) / (Len + lm)) (eup : up = (Len + lm - x) / (Len + lm)) :
    up - um = lm / (Len + lm) := by
  subst eup eum
  ring

/-- In one dimension, with the two velocities v and −v weighted equally, the backscattering length is 2·v·t0, twice the mean free path. -/
theorem backscattering_length_one_dim (v t0 : ℝ) (hv : 0 < v) (ht0 : 0 < t0) (hne : |v| + |-v| ≠ 0) :
    2 * t0 * (v ^ 2 + (-v) ^ 2) / (|v| + |-v|) = 2 * v * t0 := by
  grind

/-- Just inside the left end, the mean of the right-moving and left-moving occupations is 1 minus half the transmission lm/(Len + lm). -/
theorem mean_occupation_at_left_end (Len lm : ℝ) (hLen : 0 < Len) (hlm : 0 < lm) :
    ((Len + lm - 0) / (Len + lm) + (Len - 0) / (Len + lm)) / 2 = 1 - lm / (2 * (Len + lm)) := by
  field_simp
  ring

end ElectronOccupationsAndTransmissionInA
